import Mathlib

/-!
# Hole barrier and band bending at a pinned metal contact to an n-type semiconductor

A metal touches a nondegenerate n-type semiconductor in thermal equilibrium. The premises are classical carrier densities, fully ionised donors, no image-force lowering and a neutral interior whose holes are neglected.

g1 is the band gap, e1 the height of the interface neutrality level above the valence band edge, m1 the metal work function, a1 the electron affinity and q1 the pinning factor (0 for full pinning, 1 for the Schottky–Mott limit). The linear pinning model gives the electron barrier q1(m1 − a1) + (1 − q1)(g1 − e1).

y is the upward band bending divided by kT, y1 its interface value, and r the interface hole density divided by the donor density. With depth x and Debye length L, Poisson's equation reads L² d²y/dx² = 1 − exp(−y) + r·exp(y − y1); the terms represent donors, electrons and holes.
-/

open Real

namespace HoleBarrierAndBandBendingAt

/-- In the linear pinning model, the hole barrier, which is the band gap minus the electron barrier, equals e1 − q1·D, where D = m1 − (a1 + g1 − e1). -/
theorem hole_barrier_in_linear_pinning_model (g1 e1 m1 a1 q1 : ℝ) (hg1 : 0 < g1) (he1 : 0 < e1) (hm1 : 0 < m1) (ha1 : 0 < a1)
    (hq1 : 0 < q1) :
    g1 - (q1 * (m1 - a1) + (1 - q1) * (g1 - e1)) = e1 - q1 * (m1 - (a1 + g1 - e1)) := by
  ring

/-- For positive r, y and y1, the derivative of y + exp(−y) − 1 + r·exp(y − y1) with respect to the band bending y equals 1 − exp(−y) + r·exp(y − y1), the scaled charge density on the right side of Poisson's equation. -/
theorem first_integral_expression_deriv_eq_charge_density (r y y1 : ℝ) (hr : 0 < r) (hy : 0 < y) (hy1 : 0 < y1) :
    deriv (fun y ↦ y + exp (-y) - 1 + r * exp (y - y1)) y = 1 - exp (-y) + r * exp (y - y1) := by
  have hder : HasDerivAt (fun y ↦ y + exp (-y) - 1 + r * exp (y - y1)) _ y :=
    (((hasDerivAt_id' _).fun_add (hasDerivAt_id' _).fun_neg.exp).sub_const 1).fun_add (((hasDerivAt_id' _).sub_const y1).exp.const_mul r)
  rw [hder.deriv]
  ring

end HoleBarrierAndBandBendingAt
